import Mathlib

/-!
# Scattering of a two-dimensional electron gas by charged dislocation lines: scaling form and strong screening

A zero-thickness electron sheet (one parabolic band, two spin states, zero temperature) is pierced at right angles by straight, infinitely long charged lines at uncorrelated positions. The permittivity is uniform and isotropic. Scattering by the statically screened potential is elastic and taken to lowest order.

Symbols (SI units, all positive): D is the areal density of lines, Rr the magnitude of their charge per length, M the electron band mass, Q the elementary charge, K the Fermi wavenumber, Ep the permittivity and H the reduced Planck constant.

The screening parameter s = M·Q²/(4π·Ep·H²·K) is the Thomas–Fermi wavenumber divided by 2K. The transport scattering rate is taken as given:

1/τ = [D·M·Q²·Rr²/(4π·H³·Ep²·K⁴)]·I(s), with I(s) = ∫₀¹ du/[(u+s)²√(1−u²)].

Also taken as given is the strong-screening (large s) law s·I(s) ≈ π/(2s). The theorems are algebraic identities for the factors in this rate.
-/

open Real

namespace ScatteringOfATwoDimensionalElectron

/-- The prefactor of I(s) in the scattering rate equals the rate scale D·Rr²/(H·Ep·K³) times the screening parameter s. -/
theorem rate_prefactor_eq_rate_scale_mul_screening_parameter (M K Ep Rr D Q H : ℝ) (hM : 0 < M) (hK : 0 < K) (hEp : 0 < Ep) (hRr : 0 < Rr)
    (hD : 0 < D) (hQ : 0 < Q) (hH : 0 < H) :
    D * M * Q ^ 2 * Rr ^ 2 / (4 * π * H ^ 3 * Ep ^ 2 * K ^ 4) = D * Rr ^ 2 / (H * Ep * K ^ 3) * (M * Q ^ 2 / (4 * π * Ep * H ^ 2 * K)) := by
  ring

/-- The rate scale D·Rr²/(H·Ep·K³) times the strong-screening factor π/(2s) equals 2π²·H·D·Rr²/(M·Q²·K²), which does not contain the permittivity. -/
theorem permittivity_cancels_in_strong_screening_rate (M K Ep Rr D Q H : ℝ) (hM : 0 < M) (hK : 0 < K) (hEp : 0 < Ep) (hRr : 0 < Rr)
    (hD : 0 < D) (hQ : 0 < Q) (hH : 0 < H) :
    D * Rr ^ 2 / (H * Ep * K ^ 3) * π / (2 * (M * Q ^ 2 / (4 * π * Ep * H ^ 2 * K))) = 2 * π ^ 2 * H * D * Rr ^ 2 / (M * Q ^ 2 * K ^ 2) := by
  field_simp
  ring

end ScatteringOfATwoDimensionalElectron
